import Mathlib

/-!
# Diffusiophoresis of a sphere in a salt gradient: ion fluxes, outer flow and mobility

A z:z salt gradient drives a rigid sphere with a thin double layer through a liquid. Nernst–Planck ion fluxes and Stokes flow are taken to first order in g, the imposed gradient of ln c.

Dp, Dm are the cation and anion diffusion coefficients; bb is β = (Dp−Dm)/(Dp+Dm), and D = 2·Dp·Dm/(Dp+Dm). Outside the layer, cc is the concentration c, gc = dc/dx and ww = d(Φ/V_T)/dx, with electric potential Φ and V_T = kT/(ze). Inside it, xs and xx are dimensionless coordinates normal and tangential to the surface. Rs is the sphere's radius, U0 its speed, rr the distance from its centre, th the angle from the gradient. The reduced zeta potential is qq = ζ/V_T. The mobility is εV_T²F/η (permittivity ε, viscosity η), with F = bb·qq + 4 ln cosh(qq/4). All theorem variables except qq are assumed positive.
-/

open Real

namespace DiffusiophoresisOfASphereInA

/-- The cation term Dp(gc + cc·ww) and the anion term Dm(gc − cc·ww), averaged with the weights Dm and Dp respectively, give D·gc. The potential gradient drops out. -/
theorem weighted_ion_fluxes_eliminate_potential (Dp Dm cc gc ww : ℝ) (hDp : 0 < Dp) (hDm : 0 < Dm) (hcc : 0 < cc) (hgc : 0 < gc)
    (hww : 0 < ww) :
    (Dm * Dp * (gc + cc * ww) + Dp * Dm * (gc - cc * ww)) / (Dp + Dm) = 2 * Dp * Dm / (Dp + Dm) * gc := by
  ring

/-- In the neutral solution the cation flux minus the anion flux, which is the current density divided by ze, equals −(Dp + Dm)·cc·(ww + β·gc/cc). -/
theorem cation_minus_anion_flux (Dp Dm cc gc ww : ℝ) (hDp : 0 < Dp) (hDm : 0 < Dm) (hcc : 0 < cc) (hgc : 0 < gc)
    (hww : 0 < ww) :
    (-Dp) * (gc + cc * ww) + Dm * (gc - cc * ww) = (-(Dp + Dm)) * cc * (ww + (Dp - Dm) / (Dp + Dm) * gc / cc) := by
  field_simp
  ring

/-- With the zero-current value cc·ww = −β·gc inserted, the cation flux relative to the liquid equals −D·gc. -/
theorem cation_flux_at_zero_current (Dp Dm gc : ℝ) (hDp : 0 < Dp) (hDm : 0 < Dm) (hgc : 0 < gc) :
    (-Dp) * (gc - (Dp - Dm) / (Dp + Dm) * gc) = (-2) * Dp * Dm / (Dp + Dm) * gc := by
  field_simp
  ring

/-- With the zero-current value cc·ww = −β·gc inserted, the anion flux relative to the liquid equals −D·gc. -/
theorem anion_flux_at_zero_current (Dp Dm gc : ℝ) (hDp : 0 < Dp) (hDm : 0 < Dm) (hgc : 0 < gc) :
    (-Dm) * (gc + (Dp - Dm) / (Dp + Dm) * gc) = (-2) * Dp * Dm / (Dp + Dm) * gc := by
  field_simp
  ring

/-- For the sample concentration c = 1 + xx and the sample reduced layer potential Ψ = xx·exp(−xs·xx), the derivative with respect to xs of the excess osmotic pressure divided by kT, 2c(cosh Ψ − 1), equals 2c·sinh Ψ·∂Ψ/∂xs. -/
theorem osmotic_pressure_normal_derivative_for_sample_profile (xs xx : ℝ) (hxs : 0 < xs) (hxx : 0 < xx) :
    deriv (fun xs ↦ 2 * (1 + xx) * (cosh (xx * exp ((-xs) * xx)) - 1)) xs = 2 * (1 + xx) * sinh (xx * exp ((-xs) * xx)) * deriv (fun xs ↦ xx * exp ((-xs) * xx)) xs := by
  have hder1 : HasDerivAt (fun xs ↦ 2 * (1 + xx) * (cosh (xx * exp ((-xs) * xx)) - 1)) _ xs :=
    ((((hasDerivAt_id' _).fun_neg.mul_const xx).exp.const_mul xx).cosh.sub_const 1).const_mul (2 * (1 + xx))
  have hder2 : HasDerivAt (fun xs ↦ xx * exp ((-xs) * xx)) _ xs :=
    ((hasDerivAt_id' _).fun_neg.mul_const xx).exp.const_mul xx
  rw [hder1.deriv, hder2.deriv]
  ring

/-- The relative concentration perturbation per unit g, (rr + Rs³/(2rr²))·cos th, has the tangential gradient −(3/2)·sin th at the surface rr = Rs. -/
theorem tangential_concentration_gradient_on_sphere (Rs th : ℝ) (hRs : 0 < Rs) (hth : 0 < th) :
    deriv (fun th ↦ (Rs + Rs ^ 3 / (2 * Rs ^ 2)) * cos th) th / Rs = (-3) / 2 * sin th := by
  have hder : HasDerivAt (fun th ↦ (Rs + Rs ^ 3 / (2 * Rs ^ 2)) * cos th) _ th :=
    (hasDerivAt_id' _).cos.const_mul (Rs + Rs ^ 3 / (2 * Rs ^ 2))
  rw [hder.deriv]
  field_simp
  ring

/-- The radial derivative of the velocity potential −U0·(rr + Rs³/(2rr²))·cos th is the radial velocity v_r = −U0·(1 − Rs³/rr³)·cos th. -/
theorem radial_velocity_from_flow_potential (rr Rs U0 th : ℝ) (hrr : 0 < rr) (hRs : 0 < Rs) (hU0 : 0 < U0) (hth : 0 < th) :
    deriv (fun rr ↦ (-U0) * (rr + Rs ^ 3 / (2 * rr ^ 2)) * cos th) rr = (-U0) * (1 - Rs ^ 3 / rr ^ 3) * cos th := by
  have hder : HasDerivAt (fun rr ↦ (-U0) * (rr + Rs ^ 3 / (2 * rr ^ 2)) * cos th) _ rr :=
    (((hasDerivAt_id' _).fun_add ((hasDerivAt_const _ (Rs ^ 3)).fun_div (((hasDerivAt_id' _).fun_pow 2).const_mul 2) (by positivity))).const_mul (-U0)).mul_const (cos th)
  rw [hder.deriv]
  field_simp
  ring

/-- The derivative of the velocity potential −U0·(rr + Rs³/(2rr²))·cos th with respect to th, divided by rr, is the polar velocity v_θ = U0·(1 + Rs³/(2rr³))·sin th. -/
theorem polar_velocity_from_flow_potential (rr Rs U0 th : ℝ) (hrr : 0 < rr) (hRs : 0 < Rs) (hU0 : 0 < U0) (hth : 0 < th) :
    deriv (fun th ↦ (-U0) * (rr + Rs ^ 3 / (2 * rr ^ 2)) * cos th) th / rr = U0 * (1 + Rs ^ 3 / (2 * rr ^ 3)) * sin th := by
  have hder : HasDerivAt (fun th ↦ (-U0) * (rr + Rs ^ 3 / (2 * rr ^ 2)) * cos th) _ th :=
    (hasDerivAt_id' _).cos.const_mul ((-U0) * (rr + Rs ^ 3 / (2 * rr ^ 2)))
  rw [hder.deriv]
  field_simp

/-- At rr = Rs the normal viscous stress of the outer flow divided by the viscosity, 2·∂v_r/∂rr, equals −6·U0·cos th/Rs. -/
theorem normal_viscous_stress_on_sphere (Rs U0 th : ℝ) (hRs : 0 < Rs) (hU0 : 0 < U0) (hth : 0 < th) :
    2 * deriv (fun rr ↦ (-U0) * (1 - Rs ^ 3 / rr ^ 3) * cos th) Rs = (-6) * U0 * cos th / Rs := by
  have hder : HasDerivAt (fun rr ↦ (-U0) * (1 - Rs ^ 3 / rr ^ 3) * cos th) _ Rs :=
    ((((hasDerivAt_const _ (Rs ^ 3)).fun_div ((hasDerivAt_id' _).fun_pow 3) (by positivity)).const_sub 1).const_mul (-U0)).mul_const (cos th)
  rw [hder.deriv]
  field_simp
  ring

/-- At rr = Rs the shear stress of the outer flow divided by the viscosity, rr·∂(v_θ/rr)/∂rr + (1/rr)·∂v_r/∂th, equals −3·U0·sin th/Rs. -/
theorem shear_stress_on_sphere (Rs U0 th : ℝ) (hRs : 0 < Rs) (hU0 : 0 < U0) (hth : 0 < th) :
    Rs * deriv (fun rr ↦ U0 * (1 + Rs ^ 3 / (2 * rr ^ 3)) * sin th / rr) Rs + deriv (fun th ↦ (-U0) * (1 - Rs ^ 3 / Rs ^ 3) * cos th) th / Rs = (-3) * U0 * sin th / Rs := by
  have hder1 : HasDerivAt (fun rr ↦ U0 * (1 + Rs ^ 3 / (2 * rr ^ 3)) * sin th / rr) _ Rs :=
    (((((hasDerivAt_const _ (Rs ^ 3)).fun_div (((hasDerivAt_id' _).fun_pow 3).const_mul 2) (by positivity)).const_add 1).const_mul U0).mul_const (sin th)).fun_div (hasDerivAt_id' _) (by positivity)
  have hder2 : HasDerivAt (fun th ↦ (-U0) * (1 - Rs ^ 3 / Rs ^ 3) * cos th) _ th :=
    (hasDerivAt_id' _).cos.const_mul ((-U0) * (1 - Rs ^ 3 / Rs ^ 3))
  rw [hder1.deriv, hder2.deriv]
  field_simp
  ring

/-- For positive bb, the derivative of the dimensionless mobility F = bb·qq + 4 ln cosh(qq/4) with respect to the reduced zeta potential qq is bb + tanh(qq/4). -/
theorem mobility_function_derivative (bb qq : ℝ) (hbb : 0 < bb) :
    deriv (fun qq ↦ bb * qq + 4 * log (cosh (qq / 4))) qq = bb + tanh (qq / 4) := by
  have hder : HasDerivAt (fun qq ↦ bb * qq + 4 * log (cosh (qq / 4))) _ qq :=
    ((hasDerivAt_id' _).const_mul bb).fun_add ((((hasDerivAt_id' _).div_const 4).cosh.log (by positivity)).const_mul 4)
  rw [hder.deriv]
  rw [Real.tanh_eq_sinh_div_cosh]
  field_simp

end DiffusiophoresisOfASphereInA
